import Mathlib

/-!
# Heat capacity and pyroelectric coefficient of a model ferroelectric

A uniform ferroelectric layer at fixed strain has polarisation P and temperature T. Its free energy per unit volume is taken as a P-independent part plus aa·(T − As)·P²/2 + bs·P⁴/4, where As is the transition temperature. At zero field below As, the spontaneous polarisation is √(aa·t/bs) on the positive branch, with t = As − T. The heat capacity per unit volume at constant polarisation is cs, taken as constant.

In the microscopic model, nn is the number of classical harmonic vibrations per unit volume, each with angular frequency w0·exp(gs·P²/2). Thus w0 is the frequency at P = 0 and gs sets the stiffening with polarisation. k is the Boltzmann constant and hb the reduced Planck constant. In this model aa = nn·k·gs.
-/

open Real

namespace HeatCapacityAndPyroelectricCoefficientOf

/-- For the entropy of the classical vibrations at fixed polarisation P, the heat capacity T·(∂s/∂T) per unit volume equals nn·k. -/
theorem heat_capacity_at_constant_polarisation (hb w0 k nn gs P T : ℝ) (hhb : 0 < hb) (hw0 : 0 < w0) (hk : 0 < k) (hnn : 0 < nn)
    (hgs : 0 < gs) (hP : 0 < P) (hT : 0 < T) :
    T * deriv (fun T ↦ nn * k * (1 + log (k * T / (hb * w0))) - nn * k * gs * P ^ 2 / 2) T = nn * k := by
  have hder : HasDerivAt (fun T ↦ nn * k * (1 + log (k * T / (hb * w0))) - nn * k * gs * P ^ 2 / 2) _ T :=
    ((((((hasDerivAt_id' _).const_mul k).div_const (hb * w0)).log (by positivity)).const_add 1).const_mul (nn * k)).sub_const (nn * k * gs * P ^ 2 / 2)
  rw [hder.deriv]
  field_simp

/-- The temperature derivative of the spontaneous polarisation √(aa·t/bs), written as minus its derivative with respect to t, equals −aa times this polarisation times 1/(2·aa·t), the isothermal susceptibility ∂P/∂E at zero field E. -/
theorem pyroelectric_coefficient_eq_neg_aa_mul_polarisation_mul_susceptibility (bs t aa : ℝ) (hbs : 0 < bs) (ht : 0 < t) (haa : 0 < aa) :
    -deriv (fun t ↦ √(aa * t / bs)) t = (-aa) * √(aa * t / bs) / (2 * aa * t) := by
  have hder : HasDerivAt (fun t ↦ √(aa * t / bs)) _ t :=
    (((hasDerivAt_id' _).const_mul aa).div_const bs).sqrt (by positivity)
  rw [hder.deriv]
  grind

/-- With the entropy cs·log T − aa·P²/2 (up to a constant) and the squared spontaneous polarisation P² = aa·(As − T)/bs, the zero-field heat capacity T·ds/dT below the transition is cs + T·aa²/(2·bs). -/
theorem zero_field_heat_capacity_below_transition (As bs T aa cs : ℝ) (hAs : 0 < As) (hbs : 0 < bs) (hT : 0 < T) (haa : 0 < aa)
    (hcs : 0 < cs) :
    T * deriv (fun T ↦ cs * log T - aa * (aa * (As - T) / bs) / 2) T = cs + T * aa ^ 2 / (2 * bs) := by
  have hder : HasDerivAt (fun T ↦ cs * log T - aa * (aa * (As - T) / bs) / 2) _ T :=
    (((hasDerivAt_id' _).log (by positivity)).const_mul cs).fun_sub ((((((hasDerivAt_id' _).const_sub As).const_mul aa).div_const bs).const_mul aa).div_const 2)
  rw [hder.deriv]
  field_simp
  ring

end HeatCapacityAndPyroelectricCoefficientOf
